import Mathlib

/-!
# Selenium-for-sulfur exchange in a regular solution M(S₁₋ₓSeₓ)₂

Solid M(S₁₋ₓSeₓ)₂, a regular solution with randomly placed anions, exchanges anions with an ideal H₂S/H₂Se gas reservoir at fixed temperature and pressure. Both x and y denote the selenium fraction of anion sites; z counts anion neighbours per anion; eSS, eSX, eXX are the S–S, S–Se, Se–Se pair enthalpies. The mixing enthalpy per mole of anions is Wx(1−x), RTs is RT, and w = W/RT. G1, G2 are the molar Gibbs energies of pure MS₂, MSe₂; muS0, muSe0 are the standard chemical potentials of H₂S, H₂Se. The equilibrium constant K obeys ln K = −(G2+2·muS0−G1−2·muSe0)/RTs. With r = p(H₂Se)/p(H₂S), hh = ln(r√K).

Taken as given are the isotherm r = K^(−1/2)·x/(1−x)·exp(w(1−2x)) and φ(y) = wy(1−y)+y·ln(y)+(1−y)·ln(1−y)−hh·y, the Gibbs energy of solid plus gas per mole of anions, in units of RT, up to a constant.
-/

open Real

namespace SeleniumForSulfurExchangeInA

/-- The pair enthalpy per anion site of the random alloy, minus that of the unmixed compounds, equals z·x(1−x) times the excess of an S–Se pair's enthalpy over the mean of the S–S and Se–Se values. -/
theorem mixing_enthalpy_from_random_pairs (x z eSS eSX eXX : ℝ) (hx : 0 < x) (hz : 0 < z) :
    z / 2 * ((1 - x) ^ 2 * eSS + 2 * x * (1 - x) * eSX + x ^ 2 * eXX - (1 - x) * eSS - x * eXX) = z * x * (1 - x) * (eSX - (eSS + eXX) / 2) := by
  ring

/-- For w > 0, the derivative of ln r with respect to the selenium fraction x along the isotherm of the uniform solid is 1/(x(1−x)) − 2w. -/
theorem isotherm_log_pressure_ratio_slope (x w RTs G1 G2 muS0 muSe0 : ℝ) (hx : 0 < x) (hw : 0 < w) (hRTs : 0 < RTs)
    (hne : 1 - x ≠ 0) (hne1 : x * (1 - x) ≠ 0) :
    deriv (fun x ↦ log (exp ((-((-(G2 + 2 * muS0 - G1 - 2 * muSe0)) / RTs)) / 2) * x / (1 - x) * exp (w * (1 - 2 * x)))) x = 1 / (x * (1 - x)) - 2 * w := by
  have hder : HasDerivAt (fun x ↦ log (exp ((-((-(G2 + 2 * muS0 - G1 - 2 * muSe0)) / RTs)) / 2) * x / (1 - x) * exp (w * (1 - 2 * x)))) _ x :=
    ((((hasDerivAt_id' _).const_mul (exp ((-((-(G2 + 2 * muS0 - G1 - 2 * muSe0)) / RTs)) / 2))).fun_div ((hasDerivAt_id' _).const_sub 1) hne).fun_mul ((((hasDerivAt_id' _).const_mul 2).const_sub 1).const_mul w).exp).log (by positivity)
  rw [hder.deriv]
  field_simp
  ring

/-- For w > 0, the reduced Gibbs energies at the mirror compositions y and 1−y, in the same gas, differ by φ(y) − φ(1−y) = −hh·(2y−1). -/
theorem gibbs_energy_difference_of_mirror_compositions (y w hh : ℝ) (hy : 0 < y) (hw : 0 < w) :
    w * y * (1 - y) + y * log y + (1 - y) * log (1 - y) - hh * y - (w * (1 - y) * (1 - (1 - y)) + (1 - y) * log (1 - y) + (1 - (1 - y)) * log (1 - (1 - y)) - hh * (1 - y)) = (-hh) * (2 * y - 1) := by
  ring

end SeleniumForSulfurExchangeInA
